import Mathlib

/-!
# Point defect concentrations under pressure and in-plane stress

A cubic crystal of one element holds dilute, non-interacting point defects in equilibrium with its surface at fixed temperature; kT is the thermal energy.

Under hydrostatic pressure p, a vacancy has the formation free energy g0 + p (Vr + Om), without the entropy of choosing its site. Here g0 is the value at zero pressure, Om the volume per atom, and Vr the volume change when an interior atom is taken out at a fixed number of lattice sites. Both volumes are taken as constant.

Under in-plane stress, s is the equal tensile stress along two cube axes; the face normal to the third is free and exchanges the defects. A vacancy or interstitial relaxes by P11 along its own cube axis and by P22 along each of the other two (mean strain times crystal volume). Its relaxation volume is P11 + 2 P22, and its three orientations have equal energy at s = 0.
-/

open Real

namespace PointDefectConcentrationsUnderPressureAnd

/-- The derivative of the logarithm of the vacancy concentration with respect to pressure is minus the sum of relaxation volume and atomic volume, divided by kT. -/
theorem deriv_log_vacancy_concentration_wrt_pressure (kT Om p Vr g0 : ℝ) (hkT : 0 < kT) (hOm : 0 < Om) (hp : 0 < p) :
    deriv (fun p ↦ log (exp ((-(g0 + p * (Vr + Om))) / kT))) p = (-(Vr + Om)) / kT := by
  have hder : HasDerivAt (fun p ↦ log (exp ((-(g0 + p * (Vr + Om))) / kT))) _ p :=
    ((((hasDerivAt_id' _).mul_const (Vr + Om)).const_add g0).fun_neg.div_const kT).exp.log (by positivity)
  rw [hder.deriv]
  field_simp

/-- The Boltzmann factors of the three defect orientations are summed to give the stress dependence of the concentration. At zero stress, the derivative of the logarithm of this sum with respect to the in-plane stress is two thirds of the relaxation volume divided by kT. -/
theorem deriv_log_orientation_sum_wrt_in_plane_stress_at_zero (kT P11 P22 : ℝ) (hkT : 0 < kT) :
    deriv (fun s ↦ log (2 * exp (s * (P11 + P22) / kT) + exp (2 * s * P22 / kT))) 0 = 2 * (P11 + 2 * P22) / (3 * kT) := by
  have hder : HasDerivAt (fun s ↦ log (2 * exp (s * (P11 + P22) / kT) + exp (2 * s * P22 / kT))) _ 0 :=
    (((((hasDerivAt_id' _).mul_const (P11 + P22)).div_const kT).exp.const_mul 2).fun_add ((((hasDerivAt_id' _).const_mul 2).mul_const P22).div_const kT).exp).log (by positivity)
  rw [hder.deriv]
  field_simp
  ring

end PointDefectConcentrationsUnderPressureAnd
